import Mathlib

/-!
# Waiting times of a resetting jump process and the Fano factor of a model NV centre

In a Markov jump process where every counted jump resets the system to state 1, waiting times τ between counts are independent, with Laplace-transformed density ŵ(z). Here mu1, mom2, mom3 are ⟨τ⟩, ⟨τ²⟩, ⟨τ³⟩; wser is ŵ expanded to third order in the Laplace variable z; and yser is wser/(mu1 − mom2·z/2 + mom3·z²/6). The mean count rate after a count has transform ŵ/(1 − ŵ).

An NV centre in diamond is modelled by three levels without coherences or stimulated emission, with rates pp = P (pump, ground to excited), gg = γ (counted spontaneous emission, excited to ground), kk = κ (excited to dark shelf) and dd = δ (shelf to ground). Its long-time Fano factor, photon-count variance over mean, is taken as given: F = 1 + 2γP(Pκ/δ² − 1)/(P + γ + κ + Pκ/δ)².
-/

open Real

namespace WaitingTimesOfAResettingJump

/-- For positive z and moments and nonzero denominators, the quotient yser equals z times ŵ/(1 − ŵ), with ŵ replaced by its third-order expansion wser. -/
theorem truncated_series_quotient_eq_z_mul_count_rate_transform (z mu1 mom2 mom3 wser yser : ℝ) (hz : 0 < z) (hmu1 : 0 < mu1) (hmom2 : 0 < mom2)
    (hmom3 : 0 < mom3) (hne : mu1 - mom2 * z / 2 + mom3 * z ^ 2 / 6 ≠ 0)
    (hne1 : 1 - wser ≠ 0) (ewser : wser = 1 - mu1 * z + mom2 * z ^ 2 / 2 - mom3 * z ^ 3 / 6)
    (eyser : yser = wser / (mu1 - mom2 * z / 2 + mom3 * z ^ 2 / 6)) :
    yser = z * wser / (1 - wser) := by
  subst eyser ewser
  grind

/-- With the shelving rate κ set to zero and the other rates positive, the expression for the Fano factor of the centre reduces to the two-level form (P² + γ²)/(P + γ)². -/
theorem fano_factor_without_shelving_eq_two_level_form (pp gg dd : ℝ) (hpp : 0 < pp) (hgg : 0 < gg) (hdd : 0 < dd)
    (hne : (pp + gg + 0 + pp * 0 / dd) ^ 2 ≠ 0) :
    1 + 2 * gg * pp * (pp * 0 / dd ^ 2 - 1) / (pp + gg + 0 + pp * 0 / dd) ^ 2 = (pp ^ 2 + gg ^ 2) / (pp + gg) ^ 2 := by
  field_simp
  ring

/-- At the pump rate P = δ²/κ, the expression for the Fano factor of the centre equals 1 for all positive rates γ, κ and δ. -/
theorem fano_factor_eq_one_at_threshold_pump_rate (gg kk dd : ℝ) (hgg : 0 < gg) (hkk : 0 < kk) (hdd : 0 < dd) :
    1 + 2 * gg * (dd ^ 2 / kk) * (dd ^ 2 / kk * kk / dd ^ 2 - 1) / (dd ^ 2 / kk + gg + kk + dd ^ 2 / kk * kk / dd) ^ 2 = 1 := by
  field_simp
  ring

end WaitingTimesOfAResettingJump
